import Mathlib

/-!
# Life of a pressure-cycled glass diaphragm: first-order correction to the cycle average and dependence on the crack-growth exponent

A crack in a glass diaphragm grows at a velocity proportional to Kⁿ, where K is the stress intensity factor and n > 2. The stress σ cycles sinusoidally; rr is the ratio of minimum to maximum stress, and x = n(1−rr).

The following approximations are taken as given. The cyclic life is the static life at peak stress divided by g, the cycle average of (σ/σ_max)ⁿ. For large x, g ≈ [1 + 1/(4x) − 3/(8n)]/√(πx), where 3/(8n) = 3(1−rr)/(8x). For large x, many cycles and peak stress well below the initial strength, the cyclic life is proportional to √n/(n−2), with rr, the initial crack depth and the initial crack velocity at peak stress held fixed. With m = n−2, this factor is √(m+2)/m.
-/

open Real

namespace LifeOfAPressureCycledGlass

/-- For positive x and stress ratio rr, the two first-order terms in the expansion of the cycle average, 1/(4x) and −3(1−rr)/(8x), add up to −(1−3rr)/(8x). -/
theorem first_order_terms_of_cycle_average_combine (x rr : ℝ) (hx : 0 < x) (hrr : 0 < rr) :
    1 / (4 * x) - 3 * (1 - rr) / (8 * x) = (-(1 - 3 * rr)) / (8 * x) := by
  ring

/-- For m = n−2 > 0, the derivative with respect to m of the factor √(m+2)/m in the approximate cyclic life equals −(m+4)/(2m²√(m+2)). -/
theorem derivative_of_exponent_factor_in_cyclic_life (m : ℝ) (hm : 0 < m) :
    deriv (fun m ↦ √(m + 2) / m) m = (-(m + 4)) / (2 * √(m + 2) * m ^ 2) := by
  have hder : HasDerivAt (fun m ↦ √(m + 2) / m) _ m :=
    (((hasDerivAt_id' _).add_const 2).sqrt (by positivity)).fun_div (hasDerivAt_id' _) (by positivity)
  rw [hder.deriv]
  field_simp
  rw [Real.sq_sqrt (by positivity)]
  ring

end LifeOfAPressureCycledGlass
